import Mathlib

/-!
# Plastic flow of a thin metal strip between sticking wafers

A long metal strip of width ws and thickness hs is pressed between two rigid wafers to which it sticks. The metal is incompressible and rigid–perfectly plastic, with shear yield stress ks, and flows in the xy plane; its sides are free of traction. Here x is the distance from mid-width, y the height above the midplane, and eta = 2y/hs.

In the flowing metal, sa and sb are the normal stresses along x and y (tension positive), ts is the shear stress, ea the strain rate along x, and eb the tensor shear rate, half the engineering shear rate.

A trial stress field is also considered. Its shear stress is −2·ks·y/hs, except in transition zones of width hs/8 next to mid-width and next to the side. In these zones, (1 − eta²)² + eta² bounds the sum of the squares of the shear stress and half the normal stress difference, divided by ks².
-/

open Real

namespace PlasticFlowOfAThinMetal

/-- The internal power density of the incompressible metal equals twice the sum of two products: half the normal stress difference times the strain rate along x, and the shear stress times the tensor shear rate. -/
theorem plastic_power_density_eq_half_stress_difference_form (sa sb ts ea eb : ℝ) :
    sa * ea - sb * ea + 2 * ts * eb = 2 * ((sa - sb) / 2 * ea + ts * eb) := by
  ring

/-- For the trial stress between the transition zones, the x-derivative of the normal stress along x and the y-derivative of the shear stress add up to zero. -/
theorem trial_stress_balances_forces_along_x (x y ws hs ks : ℝ) (hx : 0 < x) (hy : 0 < y) (hws : 0 < ws) (hhs : 0 < hs) (hks : 0 < ks) :
    deriv (fun x ↦ (-(2 * ks / hs)) * (ws / 2 - hs / 8 - x + hs / 16)) x + deriv (fun y ↦ (-ks) * 2 * y / hs) y = 0 := by
  have hder1 : HasDerivAt (fun x ↦ (-(2 * ks / hs)) * (ws / 2 - hs / 8 - x + hs / 16)) _ x :=
    (((hasDerivAt_id' _).const_sub (ws / 2 - hs / 8)).add_const (hs / 16)).const_mul (-(2 * ks / hs))
  have hder2 : HasDerivAt (fun y ↦ (-ks) * 2 * y / hs) _ y :=
    ((hasDerivAt_id' _).const_mul ((-ks) * 2)).div_const hs
  rw [hder1.deriv, hder2.deriv]
  ring

/-- The bound (1 − eta²)² + eta² for the trial stress in the transition zones equals 1 − eta²(1 − eta²). -/
theorem transition_zone_yield_bound_eq_one_sub_product (eta : ℝ) (heta : 0 < eta) :
    (1 - eta ^ 2) ^ 2 + eta ^ 2 = 1 - eta ^ 2 * (1 - eta ^ 2) := by
  ring

end PlasticFlowOfAThinMetal
